import Mathlib

/-!
# Leading Tafel correction to the plating current profile on a resistive wafer

A film of uniform sheet resistance Rs on a disk of radius R, contacted around its rim, is plated across a thin electrolyte gap with an equipotential far side. The potential difference obeys ∇²U = Rs·i, with deposition current density i of fixed mean i_avg. Tafel kinetics in series with gap area resistance g give U = constant + b·ln(i/i_avg) + g·i, whose slope at i_avg is ρ = b/i_avg + g.

In the theorems, q = R²·Rs/ρ, and B = b/(ρ·i_avg) is the kinetic share of ρ. Both are positive. For small q, the leading correction to i/i_avg relative to the constant-ρ profile is

c(s) = (B·q²/32)·((s² − 1/2)² − 1/12),

where s is the distance from the centre divided by R. The theorems take this expression as given and evaluate it at three radii.
-/

open Real

namespace LeadingTafelCorrectionToThePlating

/-- At the centre of the disk, s = 0, the leading correction to i/i_avg equals B·q²/192. -/
theorem leading_correction_at_centre (q B : ℝ) (hq : 0 < q) (hB : 0 < B) :
    B * q ^ 2 / 32 * ((0 ^ 2 - 1 / 2) ^ 2 - 1 / 12) = B * q ^ 2 / 192 := by
  ring

/-- At the edge of the disk, s = 1, the leading correction to i/i_avg equals B·q²/192. -/
theorem leading_correction_at_edge (q B : ℝ) (hq : 0 < q) (hB : 0 < B) :
    B * q ^ 2 / 32 * ((1 ^ 2 - 1 / 2) ^ 2 - 1 / 12) = B * q ^ 2 / 192 := by
  ring

/-- At s = √(1/2), the radius enclosing half the disk's area, the leading correction to i/i_avg equals −B·q²/384. -/
theorem leading_correction_at_half_area_radius (q B : ℝ) (hq : 0 < q) (hB : 0 < B) :
    B * q ^ 2 / 32 * (((√(1 / 2)) ^ 2 - 1 / 2) ^ 2 - 1 / 12) = (-B) * q ^ 2 / 384 := by
  simp
  ring

end LeadingTafelCorrectionToThePlating
